import Mathlib

/-!
# Second-order quadrupole shift in nuclear resonance: spin factors, isotropic shift and powder mean squares

A nucleus of spin I and Larmor frequency ν₀ feels a weak electric field gradient V, treated to second order. The quadrupole Hamiltonian is hκ times the contraction of v = V/V_ZZ with the rank-2 spin tensor (spherical components T_q), where κ = C_Q/[2I(2I−1)] and C_Q is the coupling constant. Coupling v to itself gives the orientation functions w₀, w₂, w₄ of ranks 0, 2, 4. For half-integer I, the isotropic (powder-mean) shift of the central transition is (κ²/ν₀)[I(I+1)−3/4](−w₀/5).

In the matrix-element identities, m is the magnetic quantum number and K is I(I+1). In the isotropic-shift identity, m is the spin I itself. The symbol eta is the asymmetry parameter η = (V_XX−V_YY)/V_ZZ, and w0 is w₀ = Tr v². The expressions for matrix elements and tensor components are taken as given; the theorems verify the algebra.
-/

open Real

namespace SecondOrderQuadrupoleShiftInNuclear

/-- For positive m and K, the squared matrix element |⟨m+1|T₁|m⟩|² = (2m+1)²[K − m(m+1)]/4 minus its counterpart |⟨m−1|T₋₁|m⟩|² equals m(4K − 8m² − 1)/2. -/
theorem difference_of_squared_single_quantum_matrix_elements (m K : ℝ) (hm : 0 < m) (hK : 0 < K) :
    (2 * m + 1) ^ 2 * (K - m * (m + 1)) / 4 - (2 * m - 1) ^ 2 * (K - m * (m - 1)) / 4 = m * (4 * K - 8 * m ^ 2 - 1) / 2 := by
  ring

/-- For positive m and K, the squared matrix element |⟨m+2|T₂|m⟩|² = [K − m(m+1)][K − (m+1)(m+2)]/4 minus its counterpart |⟨m−2|T₋₂|m⟩|² equals −m(2K − 2m² − 1). -/
theorem difference_of_squared_double_quantum_matrix_elements (m K : ℝ) (hm : 0 < m) (hK : 0 < K) :
    (K - m * (m + 1)) * (K - (m + 1) * (m + 2)) / 4 - (K - m * (m - 1)) * (K - (m - 1) * (m - 2)) / 4 = (-m) * (2 * K - 2 * m ^ 2 - 1) := by
  ring

/-- For positive spin I ≠ 1/2 (written m), η > 0 and w₀ = (3 + η²)/2, the rank-0 term of the central-transition shift, in units of C_Q²/ν₀ and multiplied by I²(2I − 1)², equals −(3/40)[I(I+1) − 3/4](1 + η²/3). -/
theorem isotropic_shift_of_central_transition_from_rank_zero_term (m eta w0 : ℝ) (hm : 0 < m) (heta : 0 < eta) (hne : (2 * m * (2 * m - 1)) ^ 2 ≠ 0)
    (ew0 : w0 = (3 + eta ^ 2) / 2) :
    (m * (m + 1) - 3 / 4) / (2 * m * (2 * m - 1)) ^ 2 * ((-w0) / 5) * m ^ 2 * (2 * m - 1) ^ 2 = (-(3 / 40)) * (m * (m + 1) - 3 / 4) * (1 + eta ^ 2 / 3) := by
  subst ew0
  grind

/-- For η > 0, the powder mean square of w₂, written as the sum of the squared rank-2 principal-axis components divided by 5, simplifies to (3 + η²)²/5. -/
theorem rank_two_powder_mean_square_simplifies (eta : ℝ) (heta : 0 < eta) :
    ((eta ^ 2 - 3) ^ 2 + 12 * eta ^ 2) / 5 = (3 + eta ^ 2) ^ 2 / 5 := by
  ring

/-- For η > 0, the powder mean square of w₄, written as the sum of the squared rank-4 principal-axis components divided by 9, simplifies to (3 + η²)². -/
theorem rank_four_powder_mean_square_simplifies (eta : ℝ) (heta : 0 < eta) :
    ((9 + eta ^ 2 / 2) ^ 2 + 45 * eta ^ 2 + 35 * eta ^ 4 / 4) / 9 = (3 + eta ^ 2) ^ 2 := by
  ring

end SecondOrderQuadrupoleShiftInNuclear
